import Mathlib

/-!
# Level shift from an electrode with a flat band

A single molecular level couples to an electrode with one flat energy band. Electrons do not interact, and the orbital basis is orthonormal. The electrode broadens the level and shifts its energy. The broadening, −2 times the imaginary part of the retarded self-energy, has the constant value k inside the band and is zero outside. D is half the width of the band, and q is the energy measured from the band centre. The level shift is the real part of the self-energy, Λ = k/(2π) · ln|(D + q)/(D − q)|. In terms of the inverse energy u = 1/q it reads Λ = k/(2π) · ln|(1 + Du)/(1 − Du)|. In the theorems, log is the natural logarithm of the absolute value.
-/

open Real

namespace LevelShiftFromAnElectrodeWith

/-- The derivative of the level shift with respect to energy is kD/(π(D² − q²)) at every energy q above the band centre, except at the band edge. -/
theorem deriv_level_shift_flat_band (k D q : ℝ) (hk : 0 < k) (hD : 0 < D) (hq : 0 < q) (hne : D - q ≠ 0)
    (hne1 : π * (D ^ 2 - q ^ 2) ≠ 0) :
    deriv (fun q ↦ k / (2 * π) * log ((D + q) / (D - q))) q = k * D / (π * (D ^ 2 - q ^ 2)) := by
  have hder : HasDerivAt (fun q ↦ k / (2 * π) * log ((D + q) / (D - q))) _ q :=
    ((((hasDerivAt_id' _).const_add D).fun_div ((hasDerivAt_id' _).const_sub D) hne).log (by positivity)).const_mul (k / (2 * π))
  rw [hder.deriv]
  grind

/-- The derivative of the level shift with respect to the inverse energy u, taken at u = 0, is kD/π. -/
theorem deriv_level_shift_inverse_energy_at_zero (k D : ℝ) (hk : 0 < k) (hD : 0 < D) (hne : 1 - D * 0 ≠ 0) :
    deriv (fun u ↦ k / (2 * π) * log ((1 + D * u) / (1 - D * u))) 0 = k * D / π := by
  have hder : HasDerivAt (fun u ↦ k / (2 * π) * log ((1 + D * u) / (1 - D * u))) _ 0 :=
    (((((hasDerivAt_id' _).const_mul D).const_add 1).fun_div (((hasDerivAt_id' _).const_mul D).const_sub 1) (by positivity)).log (by positivity)).const_mul (k / (2 * π))
  rw [hder.deriv]
  ring

end LevelShiftFromAnElectrodeWith
